import Mathlib

/-!
# Single electron trap in an insulating film: steady flow and onset voltages

A film between two plane electrodes of the same metal contains one trap, which holds at most one electron. Electrons tunnel elastically between the trap and electrodes 1 and 2 with rate constants gL and gR. The occupations of the electrode states at the trap energy are fL and fR, and pst is the steady-state probability that the trap is occupied.

The film has uniform permittivity, no space charge and no built-in voltage. At zero bias the trap level lies above the common Fermi level. In the zero-temperature limit, current through the trap sets in at the voltage magnitude u1 for electron injection from electrode 1 and u2 for injection from electrode 2. Then u2/(u1 + u2) is the trap's distance from electrode 1 divided by the film thickness, and u1·u2/(u1 + u2) is the trap energy above the Fermi level at zero bias, divided by the elementary charge.
-/

open Real

namespace SingleElectronTrapInAnInsulating

/-- At the trap occupation pst, the net electron flow from electrode 1 into the trap equals the net flow from the trap into electrode 2. -/
theorem steady_occupation_balances_flows (gL gR fL fR pst : ℝ) (hgL : 0 < gL) (hgR : 0 < gR) (hfL : 0 < fL) (hfR : 0 < fR)
    (epst : pst = (gL * fL + gR * fR) / (gL + gR)) :
    gL * (fL - pst) = gR * (pst - fR) := by
  subst epst
  field_simp
  ring

/-- At the trap occupation pst, the net electron flow from electrode 1 into the trap is the difference fL − fR of the electrode occupations times gL·gR/(gL + gR). -/
theorem steady_flow_proportional_to_occupation_difference (gL gR fL fR pst : ℝ) (hgL : 0 < gL) (hgR : 0 < gR) (hfL : 0 < fL) (hfR : 0 < fR)
    (epst : pst = (gL * fL + gR * fR) / (gL + gR)) :
    gL * (fL - pst) = gL * gR * (fL - fR) / (gL + gR) := by
  subst epst
  field_simp
  ring

/-- The derivative of the fractional trap depth, measured from electrode 1, with respect to the onset voltage u1 is −u2/(u1 + u2)². -/
theorem deriv_fractional_depth_wrt_onset_one (u1 u2 : ℝ) (hu1 : 0 < u1) (hu2 : 0 < u2) :
    deriv (fun u1 ↦ u2 / (u1 + u2)) u1 = (-u2) / (u1 + u2) ^ 2 := by
  have hder : HasDerivAt (fun u1 ↦ u2 / (u1 + u2)) _ u1 :=
    (hasDerivAt_const _ u2).fun_div ((hasDerivAt_id' _).add_const u2) (by positivity)
  rw [hder.deriv]
  ring

/-- The derivative of the fractional trap depth, measured from electrode 1, with respect to the onset voltage u2 is u1/(u1 + u2)². -/
theorem deriv_fractional_depth_wrt_onset_two (u1 u2 : ℝ) (hu1 : 0 < u1) (hu2 : 0 < u2) :
    deriv (fun u2 ↦ u2 / (u1 + u2)) u2 = u1 / (u1 + u2) ^ 2 := by
  have hder : HasDerivAt (fun u2 ↦ u2 / (u1 + u2)) _ u2 :=
    (hasDerivAt_id' _).fun_div ((hasDerivAt_id' _).const_add u1) (by positivity)
  rw [hder.deriv]
  ring

/-- The derivative of the trap energy, divided by the elementary charge, with respect to the onset voltage u1 is the square of the fractional trap depth measured from electrode 1. -/
theorem deriv_trap_energy_wrt_onset_one (u1 u2 : ℝ) (hu1 : 0 < u1) (hu2 : 0 < u2) :
    deriv (fun u1 ↦ u1 * u2 / (u1 + u2)) u1 = (u2 / (u1 + u2)) ^ 2 := by
  have hder : HasDerivAt (fun u1 ↦ u1 * u2 / (u1 + u2)) _ u1 :=
    ((hasDerivAt_id' _).mul_const u2).fun_div ((hasDerivAt_id' _).add_const u2) (by positivity)
  rw [hder.deriv]
  field_simp
  ring

/-- The derivative of the trap energy, divided by the elementary charge, with respect to the onset voltage u2 is the square of u1/(u1 + u2), the fractional trap depth measured from electrode 2. -/
theorem deriv_trap_energy_wrt_onset_two (u1 u2 : ℝ) (hu1 : 0 < u1) (hu2 : 0 < u2) :
    deriv (fun u2 ↦ u1 * u2 / (u1 + u2)) u2 = (u1 / (u1 + u2)) ^ 2 := by
  have hder : HasDerivAt (fun u2 ↦ u1 * u2 / (u1 + u2)) _ u2 :=
    ((hasDerivAt_id' _).const_mul u1).fun_div ((hasDerivAt_id' _).const_add u1) (by positivity)
  rw [hder.deriv]
  field_simp
  ring

end SingleElectronTrapInAnInsulating
